import Mathlib

/-!
# Anharmonic energy within a polyad of two coupled Morse bonds

Two equivalent bonds have Morse levels ω(v + 1/2) − a(v + 1/2)², with v quanta and anharmonicity a > 0, and exchange quanta through a coupling λ. Energies are wavenumbers. The total number of quanta n is conserved and labels a polyad; the state |n − k, k⟩ has k quanta in the second bond.

Classically, the bond actions in units of ħ are I₁ = L(1 + z)/2 and I₂ = L(1 − z)/2, with total L = n + 1 and imbalance z. The Hamiltonian is ωL − a(I₁² + I₂²) − 2|λ|√(I₁I₂) cos(psi), where psi is the phase difference of the bonds, shifted by π when λ > 0. The reduced coupling is r = |λ|/(aL), and the reduced energy is en = −z² − 2r√(1 − z²) cos(psi).
-/

open Real

namespace AnharmonicEnergyWithinAPolyadOf

/-- For positive r, z, a and L, the classical anharmonic energy −a(I₁² + I₂²) and the coupling energy −r·a·L²·√((1 + z)(1 − z))·cos(psi) add up to (aL²/2)(en − 1). -/
theorem anharmonic_plus_coupling_energy_in_terms_of_reduced_energy (r z psi a L en : ℝ) (hr : 0 < r) (hz : 0 < z) (ha : 0 < a) (hL : 0 < L)
    (een : en = (-z ^ 2) - 2 * r * √(1 - z ^ 2) * cos psi) :
    (-a) * ((L * (1 + z) / 2) ^ 2 + (L * (1 - z) / 2) ^ 2) - r * a * L ^ 2 * √((1 + z) * (1 - z)) * cos psi = a * L ^ 2 / 2 * (en - 1) := by
  subst een
  ring

/-- For positive n and k, the anharmonic energy of |n − k, k⟩ minus that of |n, 0⟩, in units of a, is (n + 1/2)² + 1/4 − (n − k + 1/2)² − (k + 1/2)² = 2k(n − k). -/
theorem anharmonic_energy_of_polyad_state_above_local_state (k n : ℝ) (hk : 0 < k) (hn : 0 < n) :
    (n + 1 / 2) ^ 2 + 1 / 4 - (n - k + 1 / 2) ^ 2 - (k + 1 / 2) ^ 2 = 2 * k * (n - k) := by
  ring

end AnharmonicEnergyWithinAPolyadOf
